import Mathlib

/-!
# Current through a quantum dot with two valley states

A quantum dot in a Si/SiGe well is empty or holds one spinless electron, in valley state a or b. Electrons tunnel sequentially, without coherence or relaxation between a and b. sa and sb are the rates at which a and b fill from the source, da and db the rates at which they empty into the drain. Ione is the steady current with only a available, Igen that with both, each divided by the elementary charge e.

Where x appears, every tunnel rate is γ except that between b and the drain, which is xγ; currents are in units of eγ and times in units of 1/γ. f is the source's Fermi occupation at the energy of b, so b fills at rate γf and empties back at γ(1 − f); the source is full at the energy of a, and the drain is empty.
-/

open Real

namespace CurrentThroughAQuantumDotWith

/-- With both states open, the reciprocal of the mean wait for entry, 1/2, plus the mean stay, (1 + 1/x)/2, equals the current expression 2x/(1 + 2x). -/
theorem inverse_mean_cycle_time_eq_two_state_current (x : ℝ) (hx : 0 < x) :
    1 / (1 / 2 + (1 + 1 / x) / 2) = 2 * x / (1 + 2 * x) := by
  field_simp
  ring

/-- For positive rates, the current with both states open minus the current through a alone equals sb/(1 + sa/da + sb/db) times 1 − Ione/db. -/
theorem current_change_on_opening_second_state (sa sb da db Igen Ione : ℝ) (hsa : 0 < sa) (hsb : 0 < sb) (hda : 0 < da) (hdb : 0 < db)
    (eIgen : Igen = (sa + sb) / (1 + sa / da + sb / db)) (eIone : Ione = sa * da / (sa + da)) :
    Igen - Ione = sb / (1 + sa / da + sb / db) * (1 - Ione / db) := by
  subst eIone eIgen
  field_simp
  ring

/-- The derivative of the current (1 + x − (1 − x)f)/(2(1 + x) − f) with respect to the source occupation f is (2x − 1)(1 + x)/(2(1 + x) − f)². -/
theorem deriv_current_wrt_source_occupation (x f : ℝ) (hx : 0 < x) (hf : 0 < f) (hne : 2 * (1 + x) - f ≠ 0)
    (hne1 : (2 * (1 + x) - f) ^ 2 ≠ 0) :
    deriv (fun f ↦ (1 + x - (1 - x) * f) / (2 * (1 + x) - f)) f = (2 * x - 1) * (1 + x) / (2 * (1 + x) - f) ^ 2 := by
  have hder : HasDerivAt (fun f ↦ (1 + x - (1 - x) * f) / (2 * (1 + x) - f)) _ f :=
    (((hasDerivAt_id' _).const_mul (1 - x)).const_sub (1 + x)).fun_div ((hasDerivAt_id' _).const_sub (2 * (1 + x))) hne
  rw [hder.deriv]
  ring

/-- Under reversed bias, the magnitude of the current with both states open, (1 + x)/(2 + x), equals the single-state value 1/2 plus x/(2(2 + x)). -/
theorem reverse_bias_current_eq_single_state_current_add (x : ℝ) (hx : 0 < x) :
    (1 + x) / (2 + x) = 1 / 2 + x / (2 * (2 + x)) := by
  field_simp
  ring

end CurrentThroughAQuantumDotWith
